import Mathlib

/-!
# Outgassing of hydrogen fluoride from an yttria coating after a finite exposure

An initially empty, uniform yttria coating, modelled as a half-space, takes up hydrogen fluoride (HF) during an exposure and releases it during a purge. The HF is held reversibly and diffuses with the same constant diffusivity D in both stages. C0 is the surface concentration during the exposure, in HF molecules per unit volume of coating; during the purge the surface concentration is zero. te is the duration of the exposure, t the time since the purge began, and s = te/t. The outgassing flux is counted positive when HF leaves the coating. Its late-time law, for t ≫ te, is C0·te·√(D/π)/(2t^(3/2)).
-/

open Real

namespace OutgassingOfHydrogenFluorideFromAn

/-- During the purge, the time derivative of the amount of HF released per unit area, 2·C0·√(D/π)·(√t + √te − √(t + te)), is the outgassing flux C0·√(D/π)·(1/√t − 1/√(t + te)). -/
theorem deriv_released_amount_eq_outgassing_flux (t te D C0 : ℝ) (ht : 0 < t) (hte : 0 < te) (hD : 0 < D) (hC0 : 0 < C0) :
    deriv (fun t ↦ 2 * C0 * √(D / π) * (√t + √te - √(t + te))) t = C0 * √(D / π) * (1 / √t - 1 / √(t + te)) := by
  have hder : HasDerivAt (fun t ↦ 2 * C0 * √(D / π) * (√t + √te - √(t + te))) _ t :=
    ((((hasDerivAt_id' _).sqrt (by positivity)).add_const (√te)).fun_sub (((hasDerivAt_id' _).add_const te).sqrt (by positivity))).const_mul (2 * C0 * √(D / π))
  rw [hder.deriv]
  ring

/-- The ratio of the outgassing flux to its late-time law, 2(1 − 1/√(1 + s))/s, equals 2/(1 + s + √(1 + s)) for every positive s. -/
theorem flux_to_late_law_ratio_eq (s : ℝ) (hs : 0 < s) :
    2 * (1 - 1 / √(1 + s)) / s = 2 / (1 + s + √(1 + s)) := by
  grind

end OutgassingOfHydrogenFluorideFromAn
